import Mathlib

/-!
# Additive adsorption through a stagnant diffusion layer

An additive in a plating bath diffuses through a stagnant layer and adsorbs irreversibly on a flat, initially bare surface. It is neither consumed nor buried. The bulk concentration cc and the layer thickness dd are constant, and the concentration profile in the layer is linear at all times. The coverage th, a fraction of the saturation amount gg (mol per area), grows at the rate kk·cs·(1 − th), where kk is the adsorption rate constant and cs the additive concentration at the surface. DD is the diffusivity of the additive. tt is the time to reach the coverage th, the sum of a kinetic part −ln(1 − th)/(kk·cc) and a transport part gg·dd·th/(DD·cc). ps is the transport part divided by tt.
-/

open Real

namespace AdditiveAdsorptionThroughAStagnantDiffusion

/-- With the surface concentration cs = cc/(1 + (kk·gg·dd/DD)·(1 − th)), the diffusive flux through the layer equals the adsorbing flux at the surface. -/
theorem diffusive_flux_eq_adsorbing_flux (kk cc gg dd DD th cs : ℝ) (hkk : 0 < kk) (hcc : 0 < cc) (hgg : 0 < gg) (hdd : 0 < dd)
    (hDD : 0 < DD) (hth : 0 < th) (hne : 1 + kk * gg * dd / DD * (1 - th) ≠ 0)
    (ecs : cs = cc / (1 + kk * gg * dd / DD * (1 - th))) :
    DD * (cc - cs) / dd = gg * kk * cs * (1 - th) := by
  subst ecs
  grind

/-- The local exponent of the time to reach a fixed coverage with respect to the diffusivity, (DD/tt)·∂tt/∂DD, is minus the transport share of that time. -/
theorem diffusivity_exponent_of_time_eq_neg_transport_share (kk cc gg dd DD th ps tt : ℝ) (hkk : 0 < kk) (hcc : 0 < cc) (hgg : 0 < gg) (hdd : 0 < dd)
    (hDD : 0 < DD) (hth : 0 < th) (hne : (-log (1 - th)) + kk * gg * dd / DD * th ≠ 0)
    (hne1 : tt ≠ 0)
    (eps : ps = kk * gg * dd / DD * th / ((-log (1 - th)) + kk * gg * dd / DD * th))
    (ett : tt = (-log (1 - th)) / (kk * cc) + gg * dd * th / (DD * cc)) :
    DD * deriv (fun DD ↦ (-log (1 - th)) / (kk * cc) + gg * dd * th / (DD * cc)) DD / tt = -ps := by
  subst ett eps
  have hder : HasDerivAt (fun DD ↦ (-log (1 - th)) / (kk * cc) + gg * dd * th / (DD * cc)) _ DD :=
    ((hasDerivAt_const _ (gg * dd * th)).fun_div ((hasDerivAt_id' _).mul_const cc) (by positivity)).const_add ((-log (1 - th)) / (kk * cc))
  rw [hder.deriv]
  field_simp
  ring

/-- The local exponent of the time to reach a fixed coverage with respect to the layer thickness, (dd/tt)·∂tt/∂dd, is the transport share of that time. -/
theorem thickness_exponent_of_time_eq_transport_share (kk cc gg dd DD th ps tt : ℝ) (hkk : 0 < kk) (hcc : 0 < cc) (hgg : 0 < gg) (hdd : 0 < dd)
    (hDD : 0 < DD) (hth : 0 < th) (hne : (-log (1 - th)) + kk * gg * dd / DD * th ≠ 0)
    (hne1 : tt ≠ 0)
    (eps : ps = kk * gg * dd / DD * th / ((-log (1 - th)) + kk * gg * dd / DD * th))
    (ett : tt = (-log (1 - th)) / (kk * cc) + gg * dd * th / (DD * cc)) :
    dd * deriv (fun dd ↦ (-log (1 - th)) / (kk * cc) + gg * dd * th / (DD * cc)) dd / tt = ps := by
  subst ett eps
  have hder : HasDerivAt (fun dd ↦ (-log (1 - th)) / (kk * cc) + gg * dd * th / (DD * cc)) _ dd :=
    ((((hasDerivAt_id' _).const_mul gg).mul_const th).div_const (DD * cc)).const_add ((-log (1 - th)) / (kk * cc))
  rw [hder.deriv]
  field_simp

end AdditiveAdsorptionThroughAStagnantDiffusion
